import Mathlib

/-!
# Equilibrium core radius of a hollow screw dislocation in solution

A screw dislocation in a crystal has an empty core, a straight circular pipe filled with solution. The crystal is a cylinder held against twisting. Linear elasticity holds, with the same shear modulus in all directions around the axis. The liquid is at rest and at zero pressure, and the wall energy per area does not depend on the core radius.

Gs is the shear modulus, bs the length of the Burgers vector, r the core radius, Rout the outer radius of the crystal cylinder and gs the wall energy per area. The Frank radius is r₀ = Gs·bs²/(8π²·gs). For a supersaturated solution, qs = g·r₀/gs, where g is the free energy of the dissolved material minus that of the crystal, per volume of crystal.
-/

open Real

namespace EquilibriumCoreRadiusOfAHollow

/-- For a core filled with saturated solution, the derivative of the elastic plus wall energy per unit length of pipe with respect to the core radius r is 2π·gs·(1 − r₀/r), where r₀ is the Frank radius. -/
theorem deriv_energy_eq_frank_radius_form (Gs bs r Rout gs : ℝ) (hGs : 0 < Gs) (hbs : 0 < bs) (hr : 0 < r) (hRout : 0 < Rout)
    (hgs : 0 < gs) :
    deriv (fun r ↦ Gs * bs ^ 2 / (4 * π) * log (Rout / r) + 2 * π * r * gs) r = 2 * π * gs * (1 - Gs * bs ^ 2 / (8 * π ^ 2 * gs) / r) := by
  have hder : HasDerivAt (fun r ↦ Gs * bs ^ 2 / (4 * π) * log (Rout / r) + 2 * π * r * gs) _ r :=
    ((((hasDerivAt_const _ Rout).fun_div (hasDerivAt_id' _) (by positivity)).log (by positivity)).const_mul (Gs * bs ^ 2 / (4 * π))).fun_add (((hasDerivAt_id' _).const_mul (2 * π)).mul_const gs)
  rw [hder.deriv]
  field_simp
  ring

/-- In a supersaturated solution, the ratio x = 2/(1 + √(1 + 4·qs)) of core radius to Frank radius satisfies the equilibrium condition qs·x² + x = 1. -/
theorem supersaturated_radius_ratio_satisfies_equilibrium (qs : ℝ) (hqs : 0 < qs) :
    qs * (2 / (1 + √(1 + 4 * qs))) ^ 2 + 2 / (1 + √(1 + 4 * qs)) = 1 := by
  grind

end EquilibriumCoreRadiusOfAHollow
